import Mathlib

/-!
# Bond orders from the density matrix: the two pair bounds and the sum rule with fractional occupations

Independent electrons occupy levels in an orthonormal orbital basis, equally for both spins. The spin-summed density matrix P gives the populations Nᵢ = Pᵢᵢ and bond orders Θᵢⱼ = Pᵢⱼ (i ≠ j). For a closed shell, P² = 2P yields the sum rule ∑_{j≠i} |Θᵢⱼ|² = Nᵢ(2 − Nᵢ) and two bounds on |Θᵢⱼ|, namely √(NᵢNⱼ) and √((2 − Nᵢ)(2 − Nⱼ)).

In the first theorem, a and b are the populations Nᵢ and Nⱼ. In the second, the basis has just two orbitals, and a and b are the occupations per spin, possibly fractional, of the levels (|i⟩ + |j⟩)/√2 and (|i⟩ − |j⟩)/√2. Each basis orbital then has the population N = a + b, and the bond order is Θ = a − b. Both theorems are algebraic identities for real a and b.
-/

open Real

namespace BondOrdersFromTheDensityMatrix

/-- For two orbitals with populations a and b, the squares of the two bounds on the bond order, (2 − a)(2 − b) and ab, differ by 2(2 − a − b). -/
theorem difference_of_squared_pair_bounds (a b : ℝ) :
    (2 - a) * (2 - b) - a * b = 2 * (2 - a - b) := by
  ring

/-- For two orbitals whose plus and minus combinations have the occupations a and b per spin, with N = a + b and Θ = a − b, the difference N(2 − N) − Θ² equals 2a(1 − a) + 2b(1 − b). -/
theorem two_orbital_sum_rule_deficit (a b : ℝ) :
    (a + b) * (2 - a - b) - (a - b) ^ 2 = 2 * a * (1 - a) + 2 * b * (1 - b) := by
  ring

end BondOrdersFromTheDensityMatrix
